import Mathlib

/-!
# Hole balance and frozen defects in an acceptor-doped oxide

An oxide with single-level acceptors and doubly ionised oxygen vacancies is annealed in oxygen at pressure P, then quenched so that the vacancies are frozen in. The crystal is neutral, and its carriers are non-degenerate and in equilibrium.

Aa is the total acceptor density, pp the free-hole density and mm the product of electron and hole densities. Kk is pp times the density of ionised acceptors, divided by that of neutral ones. ss is twice the vacancy density, and Dd = Aa − ss, taken positive, equals free holes plus neutral acceptors minus free electrons.

rr is the ratio Dd/ss. For an anneal at fixed temperature, rr·√(1 + rr) is taken as proportional to P^(1/4), which presumes that free holes minus free electrons is small in magnitude against both the neutral and the ionised acceptors.
-/

open Real

namespace HoleBalanceAndFrozenDefectsIn

/-- The density of free holes minus free electrons plus neutral acceptors, written as a function of the hole density pp, has the derivative 1 + mm/pp² + Aa·Kk/(Kk + pp)². -/
theorem deriv_hole_balance (Aa Kk pp mm : ℝ) (hAa : 0 < Aa) (hKk : 0 < Kk) (hpp : 0 < pp) (hmm : 0 < mm) :
    deriv (fun pp ↦ pp - mm / pp + Aa * pp / (Kk + pp)) pp = 1 + mm / pp ^ 2 + Aa * Kk / (Kk + pp) ^ 2 := by
  have hder : HasDerivAt (fun pp ↦ pp - mm / pp + Aa * pp / (Kk + pp)) _ pp :=
    ((hasDerivAt_id' _).fun_sub ((hasDerivAt_const _ mm).fun_div (hasDerivAt_id' _) (by positivity))).fun_add (((hasDerivAt_id' _).const_mul Aa).fun_div ((hasDerivAt_id' _).const_add Kk) (by positivity))
  rw [hder.deriv]
  ring

/-- The approximate free-hole density after the quench, Kk·Dd/ss, is divided once by Dd and once by ss. The two ratios add up to Kk times the total acceptor density ss + Dd, divided by ss². -/
theorem sum_of_relative_hole_densities (Kk Dd ss : ℝ) (hKk : 0 < Kk) (hDd : 0 < Dd) (hss : 0 < ss) :
    Kk * Dd / ss / Dd + Kk * Dd / ss / ss = Kk * (ss + Dd) / ss ^ 2 := by
  field_simp

/-- The local exponent d ln rr / d ln P, taken as the reciprocal of d ln P / d ln rr where the latter is nonzero, equals (1 + rr)/(4 + 6·rr). -/
theorem local_pressure_exponent (rr : ℝ) (hrr : 0 < rr) (hne : rr * deriv (fun rr ↦ 4 * log (rr * √(1 + rr))) rr ≠ 0) :
    1 / (rr * deriv (fun rr ↦ 4 * log (rr * √(1 + rr))) rr) = (1 + rr) / (4 + 6 * rr) := by
  have hder : HasDerivAt (fun rr ↦ 4 * log (rr * √(1 + rr))) _ rr :=
    (((hasDerivAt_id' _).fun_mul (((hasDerivAt_id' _).const_add 1).sqrt (by positivity))).log (by positivity)).const_mul 4
  rw [hder.deriv]
  field_simp
  rw [Real.sq_sqrt (by positivity)]
  ring

end HoleBalanceAndFrozenDefectsIn
